import Mathlib

/-!
# Trapped-charge modulation in a tunnel barrier under voltage pulses

Identical, independent electron traps in a tunnel barrier experience rectangular voltage pulses of width w, each followed by a zero-voltage gap of length d. The occupancy f (mean filled fraction) is continuous and obeys df/dt = (1−f)/tc during pulses and df/dt = −f/te during gaps, with constant filling time tc and emptying time te.

Time t runs from the pulse's leading edge; fpulse and fgap are the occupancies at time t in the pulse and the gap. The occupancy at the start of the pulse is u; in the gap solution, u is instead the occupancy at the start of the gap. Both a and aw denote exp(−w/tc); both b and bd denote exp(−d/te). In the periodic state, fm and fp are the occupancies at the start and end of a pulse, and Dab is the peak-to-peak swing.
-/

open Real

namespace TrappedChargeModulationInATunnel

/-- The occupancy fpulse = 1 − (1 − u)·exp(−t/tc) has time derivative (1 − fpulse)/tc, so it satisfies the rate equation for a pulse. -/
theorem pulse_occupancy_solves_filling_equation (t tc u fpulse : ℝ) (ht : 0 < t) (htc : 0 < tc) (hu : 0 < u)
    (efpulse : fpulse = 1 - (1 - u) * exp ((-t) / tc)) :
    deriv (fun t ↦ 1 - (1 - u) * exp ((-t) / tc)) t = (1 - fpulse) / tc := by
  subst efpulse
  have hder : HasDerivAt (fun t ↦ 1 - (1 - u) * exp ((-t) / tc)) _ t :=
    (((hasDerivAt_id' _).fun_neg.div_const tc).exp.const_mul (1 - u)).const_sub 1
  rw [hder.deriv]
  ring

/-- At the leading edge t = 0, the pulse occupancy 1 − (1 − u)·exp(−t/tc) equals u. -/
theorem pulse_occupancy_initial_value (tc u : ℝ) (htc : 0 < tc) (hu : 0 < u) :
    1 - (1 - u) * exp ((-0) / tc) = u := by
  norm_num

/-- The occupancy fgap = u·exp(−(t − w)/te), with u its value at the start of the gap, has time derivative −fgap/te, so it satisfies the rate equation for a gap. -/
theorem gap_occupancy_solves_emptying_equation (t w te u fgap : ℝ) (ht : 0 < t) (hw : 0 < w) (hte : 0 < te) (hu : 0 < u)
    (efgap : fgap = u * exp ((-(t - w)) / te)) :
    deriv (fun t ↦ u * exp ((-(t - w)) / te)) t = (-fgap) / te := by
  subst efgap
  have hder : HasDerivAt (fun t ↦ u * exp ((-(t - w)) / te)) _ t :=
    (((hasDerivAt_id' _).sub_const w).fun_neg.div_const te).exp.const_mul u
  rw [hder.deriv]
  ring

/-- Multiplying the end-of-pulse occupancy 1 − a(1 − u) by the gap decay factor b gives b(1 − a) + ab·u, the occupancy after one period. -/
theorem one_period_map_is_affine (u a b : ℝ) (hu : 0 < u) (ha : 0 < a) (hb : 0 < b) :
    b * (1 - a * (1 - u)) = b * (1 - a) + a * b * u := by
  ring

/-- The occupancy fm = b(1 − a)/(1 − ab) is a fixed point of the one-period map u ↦ b(1 − a) + ab·u. -/
theorem periodic_occupancy_is_fixed_point (a b fm : ℝ) (ha : 0 < a) (hb : 0 < b) (hne : 1 - a * b ≠ 0)
    (efm : fm = b * (1 - a) / (1 - a * b)) :
    b * (1 - a) + a * b * fm = fm := by
  subst efm
  grind

/-- A pulse that starts at occupancy fm = b(1 − a)/(1 − ab) ends at 1 − a(1 − fm), which equals fp = (1 − a)/(1 − ab). -/
theorem periodic_end_of_pulse_occupancy (a b fm fp : ℝ) (ha : 0 < a) (hb : 0 < b) (hne : 1 - a * b ≠ 0)
    (efm : fm = b * (1 - a) / (1 - a * b)) (efp : fp = (1 - a) / (1 - a * b)) :
    1 - a * (1 - fm) = fp := by
  subst efp efm
  field_simp
  ring

/-- The difference fp − fm between the periodic occupancies at the end and the start of a pulse equals Dab = (1 − a)(1 − b)/(1 − ab). -/
theorem periodic_swing_formula (a b Dab fm fp : ℝ) (ha : 0 < a) (hb : 0 < b) (hne : 1 - a * b ≠ 0)
    (eDab : Dab = (1 - a) * (1 - b) / (1 - a * b)) (efm : fm = b * (1 - a) / (1 - a * b))
    (efp : fp = (1 - a) / (1 - a * b)) :
    fp - fm = Dab := by
  subst efp efm eDab
  ring

/-- The reciprocal swing splits into a filling term, an emptying term and a constant: 1/Dab = 1/(1 − a) + 1/(1 − b) − 1. -/
theorem reciprocal_swing_separates_filling_and_emptying (a b Dab : ℝ) (ha : 0 < a) (hb : 0 < b) (hne : 1 - a * b ≠ 0) (hne1 : Dab ≠ 0)
    (hne2 : 1 - a ≠ 0) (hne3 : 1 - b ≠ 0) (eDab : Dab = (1 - a) * (1 - b) / (1 - a * b)) :
    1 / Dab = 1 / (1 - a) + 1 / (1 - b) - 1 := by
  subst eDab
  field_simp
  ring

/-- At fixed a, the derivative of the periodic end-of-pulse occupancy (1 − a)/(1 − ab) with respect to the gap decay factor b is a(1 − a)/(1 − ab)². -/
theorem end_of_pulse_occupancy_deriv_gap_factor (a b : ℝ) (ha : 0 < a) (hb : 0 < b) (hne : 1 - a * b ≠ 0) (hne1 : (1 - a * b) ^ 2 ≠ 0) :
    deriv (fun b ↦ (1 - a) / (1 - a * b)) b = a * (1 - a) / (1 - a * b) ^ 2 := by
  have hder : HasDerivAt (fun b ↦ (1 - a) / (1 - a * b)) _ b :=
    (hasDerivAt_const _ (1 - a)).fun_div (((hasDerivAt_id' _).const_mul a).const_sub 1) hne
  rw [hder.deriv]
  ring

/-- At fixed a, the derivative of the periodic start-of-pulse occupancy b(1 − a)/(1 − ab) with respect to the gap decay factor b is (1 − a)/(1 − ab)². -/
theorem start_of_pulse_occupancy_deriv_gap_factor (a b : ℝ) (ha : 0 < a) (hb : 0 < b) (hne : 1 - a * b ≠ 0) (hne1 : (1 - a * b) ^ 2 ≠ 0) :
    deriv (fun b ↦ b * (1 - a) / (1 - a * b)) b = (1 - a) / (1 - a * b) ^ 2 := by
  have hder : HasDerivAt (fun b ↦ b * (1 - a) / (1 - a * b)) _ b :=
    ((hasDerivAt_id' _).mul_const (1 - a)).fun_div (((hasDerivAt_id' _).const_mul a).const_sub 1) hne
  rw [hder.deriv]
  ring

/-- At fixed pulse width w and fixed trap times tc and te, the derivative of the periodic swing with respect to the gap length d is bd·(1 − aw)²/(te·(1 − aw·bd)²). -/
theorem swing_deriv_gap_length (w d tc te aw bd : ℝ) (hw : 0 < w) (hd : 0 < d) (htc : 0 < tc) (hte : 0 < te)
    (hne : 1 - exp ((-w) / tc) * exp ((-d) / te) ≠ 0) (hne1 : te * (1 - aw * bd) ^ 2 ≠ 0)
    (eaw : aw = exp ((-w) / tc)) (ebd : bd = exp ((-d) / te)) :
    deriv (fun d ↦ (1 - exp ((-w) / tc)) * (1 - exp ((-d) / te)) / (1 - exp ((-w) / tc) * exp ((-d) / te))) d = bd * (1 - aw) ^ 2 / (te * (1 - aw * bd) ^ 2) := by
  subst ebd eaw
  have hder : HasDerivAt (fun d ↦ (1 - exp ((-w) / tc)) * (1 - exp ((-d) / te)) / (1 - exp ((-w) / tc) * exp ((-d) / te))) _ d :=
    ((((hasDerivAt_id' _).fun_neg.div_const te).exp.const_sub 1).const_mul (1 - exp ((-w) / tc))).fun_div ((((hasDerivAt_id' _).fun_neg.div_const te).exp.const_mul (exp ((-w) / tc))).const_sub 1) hne
  rw [hder.deriv]
  grind

/-- For a positive pulse width w, the expression for the periodic swing is zero at gap length d = 0. -/
theorem swing_vanishes_at_zero_gap (w tc te : ℝ) (hw : 0 < w) (htc : 0 < tc) (hte : 0 < te)
    (hne : 1 - exp ((-w) / tc) * exp ((-0) / te) ≠ 0) :
    (1 - exp ((-w) / tc)) * (1 - exp ((-0) / te)) / (1 - exp ((-w) / tc) * exp ((-0) / te)) = 0 := by
  norm_num

end TrappedChargeModulationInATunnel
